import Mathlib

/-!
# Alloy disorder scattering in InGaAs: potential variance and sensitivity to cell volume

Electrons in an isotropic parabolic band of InGaAs scatter elastically from alloy disorder, modelled as a contact potential. In and Ga occupy the cation cells at random and without correlation, and y is the fraction of In cells. The potentials of an In cell and a Ga cell differ by U. Relative to the mean potential, an In cell then deviates by (1 − y)U and a Ga cell by −yU.

Fermi's golden rule links the alloy scattering rate to U². At fixed rate, composition and electron energy, the inferred |U| is proportional to 1/√(vo·(√mm)³), where mm is the effective mass and vo the volume per cation, both as numerical values in fixed units.
-/

open Real

namespace AlloyDisorderScatteringInIngaasPotential

/-- The squared deviations of the In and Ga cell potentials from their mean, in units of U² and weighted by the fractions y and 1 − y, add up to y(1 − y). -/
theorem alloy_potential_variance_per_cell (y : ℝ) (hy : 0 < y) :
    y * (1 - y) ^ 2 + (1 - y) * y ^ 2 = y * (1 - y) := by
  ring

/-- At fixed effective mass, the volume per cation times the derivative of ln(1/√(vo·(√mm)³)) with respect to that volume equals −1/2. This is the slope of the logarithm of the inferred |U| against the logarithm of the volume per cation. -/
theorem inferred_potential_log_log_slope_in_cation_volume (mm vo : ℝ) (hmm : 0 < mm) (hvo : 0 < vo) :
    vo * deriv (fun vo ↦ log (1 / √(vo * (√mm) ^ 3))) vo = (-1) / 2 := by
  have hder : HasDerivAt (fun vo ↦ log (1 / √(vo * (√mm) ^ 3))) _ vo :=
    ((hasDerivAt_const _ 1).fun_div (((hasDerivAt_id' _).mul_const ((√mm) ^ 3)).sqrt (by positivity)) (by positivity)).log (by positivity)
  rw [hder.deriv]
  field_simp
  rw [Real.sq_sqrt (by positivity)]
  ring

end AlloyDisorderScatteringInIngaasPotential
